import Mathlib

/-!
# Shot noise and roughening of an initially flat etch front

A two-dimensional simulation etches a wide tungsten front isotropically with normal speed u. Each simulated particle removes an area A, independently of the others. At small slope, a cell of width w receives on average u·w·t/A particles in a time interval t, and each deepens it by A/w. The counts are taken as Poisson distributed, so their variance equals their mean.

The front is smoothed by a term g·hₓₓ in the rate of change of the etched depth h, where g is the smoothing coefficient and x the position along the front. To lowest order, the depth spectrum S at wavenumber k then obeys ∂S/∂t = u·A − 2·g·k²·S. In the theorems on the spectrum, t is the time since the start of etching from a flat surface, and k is nonzero.
-/

open Real

namespace ShotNoiseAndRougheningOfAn

/-- The mean particle count of a cell times the square of the depth removed per particle equals u·A·t/w. For Poisson counts this is the variance of the cell's depth increment in the time interval t. -/
theorem poisson_depth_increment_variance (u A w t : ℝ) (hu : 0 < u) (hA : 0 < A) (hw : 0 < w) (ht : 0 < t) :
    u * w * t / A * (A / w) ^ 2 = u * A * t / w := by
  field_simp

/-- The spectrum S = u·A/(2·g·k²)·(1 − exp(−2·g·k²·t)) satisfies the linear equation ∂S/∂t = u·A − 2·g·k²·S. -/
theorem depth_spectrum_satisfies_linear_equation (u A g t k S : ℝ) (hu : 0 < u) (hA : 0 < A) (hg : 0 < g) (ht : 0 < t)
    (hne : 2 * g * k ^ 2 ≠ 0)
    (eS : S = u * A / (2 * g * k ^ 2) * (1 - exp ((-2) * g * k ^ 2 * t))) :
    deriv (fun t ↦ u * A / (2 * g * k ^ 2) * (1 - exp ((-2) * g * k ^ 2 * t))) t = u * A - 2 * g * k ^ 2 * S := by
  subst eS
  have hder : HasDerivAt (fun t ↦ u * A / (2 * g * k ^ 2) * (1 - exp ((-2) * g * k ^ 2 * t))) _ t :=
    (((hasDerivAt_id' _).const_mul ((-2) * g * k ^ 2)).exp.const_sub 1).const_mul (u * A / (2 * g * k ^ 2))
  rw [hder.deriv]
  grind

/-- At time zero this spectrum vanishes, as a flat initial surface requires. -/
theorem depth_spectrum_zero_at_start (u A g k : ℝ) (hu : 0 < u) (hA : 0 < A) (hg : 0 < g) (hne : 2 * g * k ^ 2 ≠ 0) :
    u * A / (2 * g * k ^ 2) * (1 - exp ((-2) * g * k ^ 2 * 0)) = 0 := by
  norm_num

end ShotNoiseAndRougheningOfAn
